import Mathlib

/-!
# Klein–Gordon particle in static fields: the odd Foldy–Wouthuysen term and the second-order energy shift

A spinless particle of mass m obeys the Klein–Gordon equation in static fields (ħ = c = 1), with potential energy V and squared kinetic momentum K.

In Feshbach–Villars form, the transformation exp(τ₁w), with Pauli matrix τ₁ and w = ¼ ln(1 + K/m²), leaves the odd term τ₁C, where C = ½(eʷVe⁻ʷ − e⁻ʷVeʷ). Between eigenstates of K with eigenvalues k1 and k2, the matrix element of C is that of V times sinh((ln(1 + k1·u) − ln(1 + k2·u))/4), where u = 1/m².

For discrete K with eigenstates a (nondegenerate) and b, ea and eb denote their unperturbed energies, the eigenvalues of √(m² + K). Perturbation theory in V, applied directly to the Klein–Gordon equation, gives the second-order shift of level a as the sum over b ≠ a of |⟨b|V|a⟩|² times the weight 2·ea/(ea² − eb²) − 1/(2·ea).
-/

open Real

namespace KleinGordonParticleInStaticFields

/-- For positive eigenvalues k1 and k2, the factor sinh((ln(1 + k1·u) − ln(1 + k2·u))/4) in the matrix element of the odd term has derivative (k1 − k2)/4 with respect to u = 1/m² at u = 0. -/
theorem odd_term_factor_first_order_coefficient (k1 k2 : ℝ) (hk1 : 0 < k1) (hk2 : 0 < k2) :
    deriv (fun u ↦ sinh ((log (1 + k1 * u) - log (1 + k2 * u)) / 4)) 0 = (k1 - k2) / 4 := by
  have hder : HasDerivAt (fun u ↦ sinh ((log (1 + k1 * u) - log (1 + k2 * u)) / 4)) _ 0 :=
    ((((((hasDerivAt_id' _).const_mul k1).const_add 1).log (by positivity)).fun_sub ((((hasDerivAt_id' _).const_mul k2).const_add 1).log (by positivity))).div_const 4).sinh
  rw [hder.deriv]
  norm_num

/-- For distinct positive energies ea and eb, the weight 2·ea/(ea² − eb²) − 1/(2·ea) in the second-order energy shift equals the Rayleigh–Schrödinger factor 1/(ea − eb) plus the correction (ea² − eb²)/(2·ea·(ea + eb)²). -/
theorem second_order_weight_eq_energy_denominator_plus_correction (ea eb : ℝ) (hea : 0 < ea) (heb : 0 < eb) (hne : ea ^ 2 - eb ^ 2 ≠ 0)
    (hne1 : ea - eb ≠ 0) :
    2 * ea / (ea ^ 2 - eb ^ 2) - 1 / (2 * ea) = 1 / (ea - eb) + (ea ^ 2 - eb ^ 2) / (2 * ea * (ea + eb) ^ 2) := by
  field_simp
  ring

end KleinGordonParticleInStaticFields
